import Mathlib

/-!
# Partial-wave truncation error of a two-electron ground state: the n⁻³ and n⁻⁴ terms

A two-electron 1s² ground state Ψ(r₁, r₂, s), with electron separation s, is expanded in orbital angular momenta l ≤ L, in atomic units, with n = L + 1 ≫ 1. Here r = (r₁ + r₂)/2 is the electrons' mean distance from the nucleus, z = r₁ − r₂, and k is the wavenumber transverse to z. By Kato's condition, the leading nonsmooth part of Ψ is Ψ(r,r,0)·s/2. The following are taken as given. The transverse Fourier transform of s/2 is gₖ = −π(1 + k|z|)exp(−k|z|)/k³. The omitted waves have k > q = n/r. The omitted part of s/2 has kinetic energy π/(2q³) and repulsion energy (6/5)/(2q⁴). Integrating these over r with weight 4πr²|Ψ(r,r,0)|² gives the leading terms C₁/n³ and C₂/n⁴ of the energy error.
-/

open Real

namespace PartialWaveTruncationErrorOfA

/-- For k > 0, the function −π(1 + kz)exp(−kz)/k³, which is the transform gₖ on the side z ≥ 0, has zero derivative with respect to z at z = 0. -/
theorem cusp_transform_has_zero_slope_at_origin (k : ℝ) (hk : 0 < k) :
    deriv (fun z ↦ (-π) * (1 + k * z) * exp ((-k) * z) / k ^ 3) 0 = 0 := by
  have hder : HasDerivAt (fun z ↦ (-π) * (1 + k * z) * exp ((-k) * z) / k ^ 3) _ 0 :=
    (((((hasDerivAt_id' _).const_mul k).const_add 1).const_mul (-π)).fun_mul ((hasDerivAt_id' _).const_mul (-k)).exp).div_const (k ^ 3)
  rw [hder.deriv]
  ring

/-- For positive n and r, the kinetic energy π/(2q³) at the cutoff q = n/r, multiplied by 4πr², equals 2π²r⁵/n³. -/
theorem weighted_kinetic_term_is_inverse_cubic_in_n (n r : ℝ) (hn : 0 < n) (hr : 0 < r) :
    4 * π * r ^ 2 * π / (2 * (n / r) ^ 3) = 2 * π ^ 2 * r ^ 5 / n ^ 3 := by
  field_simp
  ring

/-- For positive n and r, the repulsion energy (6/5)/(2q⁴) at the cutoff q = n/r, multiplied by 4πr², equals (12π/5)r⁶/n⁴. -/
theorem weighted_repulsion_term_is_inverse_quartic_in_n (n r : ℝ) (hn : 0 < n) (hr : 0 < r) :
    4 * π * r ^ 2 * (6 / 5) / (2 * (n / r) ^ 4) = 12 * π / 5 * r ^ 6 / n ^ 4 := by
  field_simp
  ring

end PartialWaveTruncationErrorOfA
